import Mathlib

/-!
# Fraction of parallel-spin pairs among the open shells of a configuration

In configuration interaction with a spin-free Hamiltonian, consider a configuration whose n = a + b singly occupied orbitals (open shells) hold a electrons of spin α and b of spin β. The spin projection is M_S = (a − b)/2 in units of ħ. Each determinant has a(a − 1)/2 + b(b − 1)/2 parallel-spin pairs among its n(n − 1)/2 open-shell pairs, so the parallel fraction is f = [a(a − 1) + b(b − 1)]/[n(n − 1)]. When the diagonal Hamiltonian elements are averaged over all determinants of the configuration at fixed M_S, each exchange integral between two open shells enters with the coefficient −f. The theorems take this counting as given and rewrite f algebraically, treating a and b as positive real numbers.
-/

open Real

namespace FractionOfParallelSpinPairsAmong

/-- For positive a and b with n = a + b ≠ 1, the fraction of parallel-spin open-shell pairs equals 1/2 + (4M_S² − n)/(2n(n − 1)), where 4M_S² = (a − b)². -/
theorem parallel_pair_fraction_in_terms_of_spin_projection (a b : ℝ) (ha : 0 < a) (hb : 0 < b) (hne : (a + b) * (a + b - 1) ≠ 0)
    (hne1 : 2 * (a + b) * (a + b - 1) ≠ 0) :
    (a * (a - 1) + b * (b - 1)) / ((a + b) * (a + b - 1)) = 1 / 2 + ((a - b) ^ 2 - (a + b)) / (2 * (a + b) * (a + b - 1)) := by
  grind

/-- For M_S = 1/2, that is a = b + 1 and n = 2b + 1 with b > 0, the fraction of parallel-spin open-shell pairs equals (n − 1)/(2n). -/
theorem parallel_pair_fraction_at_spin_projection_one_half (b : ℝ) (hb : 0 < b) :
    ((b + 1) * b + b * (b - 1)) / ((2 * b + 1) * 2 * b) = 2 * b / (2 * (2 * b + 1)) := by
  field_simp
  ring

end FractionOfParallelSpinPairsAmong
